import Mathlib

/-!
# Phonon absorption by free holes in a parabolic band

A longitudinal phonon is absorbed and emitted by holes in thermal equilibrium at temperature T with chemical potential μ. The holes occupy one spherical parabolic band with two spin states, and the overlap of their Bloch functions is one. Hole energies count from the band edge into the band.

ms is the hole mass, ws the phonon's angular frequency, vs the sound velocity, hb the reduced Planck constant ħ, rs the mass density and Vs the crystal volume. The phonon wavenumber is q = ws/vs. The coupling energy is Es times the divergence of the displacement. xs = ħω/kT is the phonon energy over kT, and as1 = (E − μ)/kT belongs to a hole state of energy E before absorption. ps = exp((μ − Ec)/kT), where Ec is the centre of the energy window of width ħω that contributes to the net absorption.
-/

open Real

namespace PhononAbsorptionByFreeHolesIn

/-- For two hole states one phonon energy apart, the lower one above the chemical potential, the probability that the upper is filled and the lower empty equals the Planck phonon number times the difference of their Fermi occupations. -/
theorem emission_occupation_factor_eq_planck_mul_occupation_difference (as1 xs : ℝ) (has1 : 0 < as1) (hxs : 0 < xs) (hne : exp xs - 1 ≠ 0) :
    1 / (exp (as1 + xs) + 1) * (1 - 1 / (exp as1 + 1)) = (1 / (exp as1 + 1) - 1 / (exp (as1 + xs) + 1)) / (exp xs - 1) := by
  simp only [Real.exp_add, Real.exp_sub, Real.exp_neg]
  field_simp
  ring

/-- The lower edge of the energy window, (ħq/2 − mv)²/(2m), plus the phonon energy ħω equals the upper edge, (ħq/2 + mv)²/(2m). -/
theorem lower_window_edge_add_phonon_energy_eq_upper_edge (ms ws hb vs : ℝ) (hms : 0 < ms) (hws : 0 < ws) (hhb : 0 < hb) (hvs : 0 < vs) :
    (hb * ws / (2 * vs) - ms * vs) ^ 2 / (2 * ms) + hb * ws = (hb * ws / (2 * vs) + ms * vs) ^ 2 / (2 * ms) := by
  field_simp
  ring

/-- The golden-rule factor for two spin states, the squared one-phonon matrix element, the prefactor of the sum over hole states and the window width ħω multiply to E₁²m²ω/(2πρħ³v), where E₁ is the coupling constant Es. -/
theorem golden_rule_factors_eq_full_occupation_rate (Es ms ws rs hb vs Vs : ℝ) (hEs : 0 < Es) (hms : 0 < ms) (hws : 0 < ws) (hrs : 0 < rs)
    (hhb : 0 < hb) (hvs : 0 < vs) (hVs : 0 < Vs) :
    2 * π / hb * 2 * (Es ^ 2 * hb * (ws / vs) ^ 2 / (2 * rs * Vs * ws)) * (Vs * ms ^ 2 / (4 * π ^ 2 * hb ^ 4 * (ws / vs))) * hb * ws = Es ^ 2 * ms ^ 2 * ws / (2 * π * rs * hb ^ 3 * vs) := by
  field_simp
  ring

/-- The derivative of the mean hole occupation in the energy window with respect to ps, taken at ps = 0, is sinh(x/2)/(x/2), where x is the phonon energy over kT. -/
theorem deriv_mean_window_occupation_at_zero (xs : ℝ) (hxs : 0 < xs) (hne : 1 + 0 * exp ((-xs) / 2) ≠ 0) :
    deriv (fun ps ↦ log ((1 + ps * exp (xs / 2)) / (1 + ps * exp ((-xs) / 2))) / xs) 0 = sinh (xs / 2) / (xs / 2) := by
  have hder : HasDerivAt (fun ps ↦ log ((1 + ps * exp (xs / 2)) / (1 + ps * exp ((-xs) / 2))) / xs) _ 0 :=
    (((((hasDerivAt_id' _).mul_const (exp (xs / 2))).const_add 1).fun_div (((hasDerivAt_id' _).mul_const (exp ((-xs) / 2))).const_add 1) (by positivity)).log (by positivity)).div_const xs
  rw [hder.deriv]
  simp only [Real.sinh_eq, Real.cosh_eq, Real.tanh_eq_sinh_div_cosh]
  field_simp
  ring

end PhononAbsorptionByFreeHolesIn
